import Mathlib

/-!
# Velocity profile in the gap of a cylindrical Couette cell

A Newtonian liquid fills the gap between two infinitely long coaxial cylinders. The inner one, of radius Ra, turns with surface speed VV; the outer one, of radius Rb, is at rest. For steady, axisymmetric, purely azimuthal flow with no slip at the walls, the speed at distance r from the axis is

u(r) = VV·(Ra/r)·(Rb² − r²)/(Rb² − Ra²).

This profile is taken as given. Let ee = (Rb − Ra)/Ra be the relative gap width and yy = (r − Ra)/(Rb − Ra) the gap coordinate, which runs from 0 at the inner wall to 1 at the outer wall. In these variables the profile reads

u/VV = (1 − yy)(2 + ee + ee·yy)/((2 + ee)(1 + ee·yy)).

The theorems are algebraic identities for these two expressions.
-/

open Real

namespace VelocityProfileInTheGapOf

/-- At r = Ra, the Couette profile equals the surface speed VV of the inner cylinder, as the no-slip condition requires. -/
theorem couette_speed_at_inner_wall_eq_surface_speed (VV Ra Rb : ℝ) (hVV : 0 < VV) (hRa : 0 < Ra) (hRb : 0 < Rb) (hne : Rb ^ 2 - Ra ^ 2 ≠ 0) :
    VV * Ra / Ra * (Rb ^ 2 - Ra ^ 2) / (Rb ^ 2 - Ra ^ 2) = VV := by
  field_simp

/-- For positive ee and yy, the normalized Couette speed u/VV equals the linear profile 1 − yy minus the correction [ee(1 + ee)/(2 + ee)]·yy(1 − yy)/(1 + ee·yy). -/
theorem couette_profile_eq_linear_minus_gap_correction (ee yy : ℝ) (hee : 0 < ee) (hyy : 0 < yy) :
    (1 - yy) * (2 + ee + ee * yy) / ((2 + ee) * (1 + ee * yy)) = 1 - yy - ee * (1 + ee) / (2 + ee) * yy * (1 - yy) / (1 + ee * yy) := by
  field_simp
  ring

end VelocityProfileInTheGapOf
